import Mathlib

/-!
# Fermi functions of the two reservoirs of a single-level quantum dot

A quantum dot with one spinless level of energy ε exchanges electrons of charge −e with two reservoirs. The right reservoir has temperature T and chemical potential zero; the left one has temperature T_L = T + ΔT and chemical potential μ_L = −eV, where V is the bias voltage. The affinities are A₁ = μ_L/(k_B T_L) and A₂ = 1/(k_B T) − 1/(k_B T_L), with k_B Boltzmann's constant.

In the theorems, x = ε/(k_B T) is the reduced level energy, taken positive; th = ΔT/T is the relative temperature difference; u = eV/(k_B T) is the reduced bias; and aa is the combined affinity α = A₁ + εA₂. The symbols fL and fR are the Fermi functions of the left and right reservoirs at the energy ε.
-/

open Real

namespace FermiFunctionsOfTheTwoReservoirs

/-- For positive x and th, with the combined affinity written as α = −u/(1 + th) + x(1 − 1/(1 + th)), the expression 1/(exp(x − α) + 1) equals the left reservoir's Fermi function 1/(exp((x + u)/(1 + th)) + 1). -/
theorem left_fermi_function_in_terms_of_affinity (x th u : ℝ) (hx : 0 < x) (hth : 0 < th) :
    1 / (exp (x - ((-u) / (1 + th) + x * (1 - 1 / (1 + th)))) + 1) = 1 / (exp ((x + u) / (1 + th)) + 1) := by
  ring

/-- For fL = 1/(exp(x − aa) + 1) and fR = 1/(exp(x) + 1) with x positive, the occupation factor fL(1 − fR) for transfer from left to right equals exp(aa) times the factor fR(1 − fL) for transfer from right to left. -/
theorem forward_occupation_factor_eq_exp_affinity_mul_backward (x aa fL fR : ℝ) (hx : 0 < x) (efL : fL = 1 / (exp (x - aa) + 1))
    (efR : fR = 1 / (exp x + 1)) :
    fL * (1 - fR) = exp aa * fR * (1 - fL) := by
  subst efR efL
  simp only [Real.exp_add, Real.exp_sub, Real.exp_neg]
  field_simp
  ring

end FermiFunctionsOfTheTwoReservoirs
